import Mathlib

/-!
# Surface coverages and reaction orders in silicon growth from SiH₂Cl₂, H₂ and HCl

Silicon grows from SiH₂Cl₂ (pressure pD) in H₂ (pH) and HCl (pC). Equivalent, uncorrelated sites are free, H-covered or Cl-covered (steady-state fractions tf, tH, tC). H₂ and HCl adsorb dissociatively by mass action, with respective adsorption constants k1, k2, desorption constants km1, km2, and equilibrium constants K1 = k1/km1, K2 = k2/km2. Deposition, at rate kD·pD·tfⁿ per site, needs n free sites and leaves two H and two Cl atoms.

In HCl-rich gas (chlorine from SiH₂Cl₂ negligible), wa = tH/tf and wb = tC/tf are weights with Z = 1+wa+wb; Zs is Z with pC multiplied by sx. The growth rate's orders (logarithmic slopes) in HCl and H₂ are q1 = −n·tC and q2 = n(tC−tH)/2.

For n = 2 without that limit, e2 is the chlorine supply from SiH₂Cl₂ divided by that from adsorbing HCl; wa2, wb2, f2 replace wa, wb, tf.
-/

open Real

namespace SurfaceCoveragesAndReactionOrdersIn

/-- The coverages for HCl-rich gas satisfy the equilibrium condition of dissociative HCl adsorption, tH·tC = K2·pC·tf². -/
theorem coverages_satisfy_hcl_equilibrium (K1 K2 pH pC wa wb Z tC tH tf : ℝ) (hK1 : 0 < K1) (hK2 : 0 < K2) (hpH : 0 < pH)
    (hpC : 0 < pC) (ewa : wa = √(K1 * pH)) (ewb : wb = K2 * pC / wa) (eZ : Z = 1 + wa + wb)
    (etC : tC = wb / Z) (etH : tH = wa / Z) (etf : tf = 1 / Z) :
    tH * tC = K2 * pC * tf ^ 2 := by
  subst etf etH etC eZ ewb ewa
  field_simp

/-- The free, H-covered and Cl-covered fractions 1/Z, wa/Z and wb/Z add up to one. -/
theorem site_fractions_sum_to_one (K1 K2 pH pC wa wb Z tC tH tf : ℝ) (hK1 : 0 < K1) (hK2 : 0 < K2) (hpH : 0 < pH)
    (hpC : 0 < pC) (ewa : wa = √(K1 * pH)) (ewb : wb = K2 * pC / wa) (eZ : Z = 1 + wa + wb)
    (etC : tC = wb / Z) (etH : tH = wa / Z) (etf : tf = 1 / Z) :
    tf + tH + tC = 1 := by
  subst etf etH etC eZ ewb ewa
  field_simp

/-- For the H coverage written in terms of the two orders, −(q1 + 2·q2)/n, the squares of the partial derivatives with respect to q1 and q2 add up to (√5/n)². -/
theorem hydrogen_coverage_squared_sensitivities_to_orders (n q1 q2 : ℝ) (hn : 0 < n) :
    (deriv (fun q1 ↦ (-(q1 + 2 * q2)) / n) q1) ^ 2 + (deriv (fun q2 ↦ (-(q1 + 2 * q2)) / n) q2) ^ 2 = (√5 / n) ^ 2 := by
  have hder1 : HasDerivAt (fun q1 ↦ (-(q1 + 2 * q2)) / n) _ q1 :=
    ((hasDerivAt_id' _).add_const (2 * q2)).fun_neg.div_const n
  have hder2 : HasDerivAt (fun q2 ↦ (-(q1 + 2 * q2)) / n) _ q2 :=
    (((hasDerivAt_id' _).const_mul 2).const_add q1).fun_neg.div_const n
  rw [hder1.deriv, hder2.deriv]
  field_simp
  rw [Real.sq_sqrt (by positivity)]
  ring

/-- For the free fraction written in terms of the two orders, 1 + 2(q1 + q2)/n, the squares of the partial derivatives with respect to q1 and q2 add up to (2√2/n)². -/
theorem free_fraction_squared_sensitivities_to_orders (n q1 q2 : ℝ) (hn : 0 < n) :
    (deriv (fun q1 ↦ 1 + 2 * (q1 + q2) / n) q1) ^ 2 + (deriv (fun q2 ↦ 1 + 2 * (q1 + q2) / n) q2) ^ 2 = (2 * √2 / n) ^ 2 := by
  have hder1 : HasDerivAt (fun q1 ↦ 1 + 2 * (q1 + q2) / n) _ q1 :=
    ((((hasDerivAt_id' _).add_const q2).const_mul 2).div_const n).const_add 1
  have hder2 : HasDerivAt (fun q2 ↦ 1 + 2 * (q1 + q2) / n) _ q2 :=
    ((((hasDerivAt_id' _).const_add q1).const_mul 2).div_const n).const_add 1
  rw [hder1.deriv, hder2.deriv]
  field_simp
  rw [Real.sq_sqrt (by positivity)]
  ring

/-- In HCl-rich gas, let the HCl pressure be multiplied by a positive factor sx ≠ 1 at fixed H₂ pressure. Then (Zs/Z − 1)/(sx − 1) equals the Cl coverage before the step. -/
theorem chlorine_coverage_from_finite_hcl_step (K1 K2 pH pC sx wa wb Z Zs tC : ℝ) (hK1 : 0 < K1) (hK2 : 0 < K2) (hpH : 0 < pH)
    (hpC : 0 < pC) (hsx : 0 < sx) (hne : sx - 1 ≠ 0) (ewa : wa = √(K1 * pH))
    (ewb : wb = K2 * pC / wa) (eZ : Z = 1 + wa + wb)
    (eZs : Zs = 1 + √(K1 * pH) + K2 * (sx * pC) / √(K1 * pH)) (etC : tC = wb / Z) :
    (Zs / Z - 1) / (sx - 1) = tC := by
  subst etC eZs eZ ewb ewa
  field_simp
  ring

/-- In HCl-rich gas at fixed H₂ pressure, the HCl pressure times the derivative of the Cl coverage with respect to that pressure equals tC·(1 − tC). -/
theorem chlorine_coverage_slope_in_log_hcl_pressure (K1 K2 pH pC wa wb Z tC : ℝ) (hK1 : 0 < K1) (hK2 : 0 < K2) (hpH : 0 < pH) (hpC : 0 < pC)
    (ewa : wa = √(K1 * pH)) (ewb : wb = K2 * pC / wa) (eZ : Z = 1 + wa + wb)
    (etC : tC = wb / Z) :
    pC * deriv (fun pC ↦ K2 * pC / √(K1 * pH) / (1 + √(K1 * pH) + K2 * pC / √(K1 * pH))) pC = tC * (1 - tC) := by
  subst etC eZ ewb ewa
  have hder : HasDerivAt (fun pC ↦ K2 * pC / √(K1 * pH) / (1 + √(K1 * pH) + K2 * pC / √(K1 * pH))) _ pC :=
    (((hasDerivAt_id' _).const_mul K2).div_const (√(K1 * pH))).fun_div ((((hasDerivAt_id' _).const_mul K2).div_const (√(K1 * pH))).const_add (1 + √(K1 * pH))) (by positivity)
  rw [hder.deriv]
  field_simp

/-- For n = 2, with the factor 1 + e2 included in the Cl weight wb2, the chlorine supplied by HCl adsorption and by SiH₂Cl₂ deposition equals the chlorine removed by HCl desorption. -/
theorem chlorine_balance_with_precursor_supply_for_two_sites (pH pC pD kD k1 km1 k2 km2 wa2 e2 wb2 f2 : ℝ) (hpH : 0 < pH) (hpC : 0 < pC)
    (hpD : 0 < pD) (hkD : 0 < kD) (hk1 : 0 < k1) (hkm1 : 0 < km1) (hk2 : 0 < k2)
    (hkm2 : 0 < km2) (ewa2 : wa2 = √(k1 * pH / km1)) (ee2 : e2 = 2 * kD * pD / (k2 * pC))
    (ewb2 : wb2 = k2 / km2 * pC * (1 + e2) / wa2) (ef2 : f2 = 1 / (1 + wa2 + wb2)) :
    k2 * pC * f2 ^ 2 + 2 * kD * pD * f2 ^ 2 = km2 * wa2 * wb2 * f2 ^ 2 := by
  subst ef2 ewb2 ee2 ewa2
  field_simp

end SurfaceCoveragesAndReactionOrdersIn
